import Mathlib

/-!
# Thomas–Fermi screening: response of the electron density to the chemical potential and to a potential

A zero-temperature, spin-unpolarised electron gas with g equivalent parabolic valleys lies on a uniform positive background. It is treated in Thomas–Fermi theory, without exchange or correlation, in Hartree atomic units. The symbol mus is the chemical potential μ > 0, and the neutral uniform gas has density n₀ = g(√(2μ))³/(3π²).

A static charge added at fixed μ produces a total electron potential energy φ. With u = −φ/μ, the local density is n = n₀(1 + u)^(3/2) wherever 1 + u > 0, while linear screening approximates n − n₀ by (3/2)n₀u. The symbol y stands for √(1 + u), so that y³ = n/n₀ and y² − 1 = u. The difference between the induced density and its linear approximation is Δ = n − n₀ − (3/2)n₀u.
-/

open Real

namespace ThomasFermiScreeningResponseOfThe

/-- For g > 0 and μ > 0, the derivative of the uniform density n₀ = g(√(2μ))³/(3π²) with respect to the chemical potential μ is 3n₀/(2μ). -/
theorem uniform_density_deriv_chemical_potential (g mus : ℝ) (hg : 0 < g) (hmus : 0 < mus) :
    deriv (fun mus ↦ g * (√(2 * mus)) ^ 3 / (3 * π ^ 2)) mus = 3 * (g * (√(2 * mus)) ^ 3 / (3 * π ^ 2)) / (2 * mus) := by
  have hder : HasDerivAt (fun mus ↦ g * (√(2 * mus)) ^ 3 / (3 * π ^ 2)) _ mus :=
    (((((hasDerivAt_id' _).const_mul 2).sqrt (by positivity)).fun_pow 3).const_mul g).div_const (3 * π ^ 2)
  rw [hder.deriv]
  grind

/-- For y = √(1 + u) > 0, the induced density beyond linear order, relative to n₀, factorises as Δ/n₀ = y³ − 1 − (3/2)(y² − 1) = (y − 1)²(2y + 1)/2. -/
theorem nonlinear_density_remainder_factorization (y : ℝ) (hy : 0 < y) :
    y ^ 3 - 1 - 3 * (y ^ 2 - 1) / 2 = (y - 1) ^ 2 * (2 * y + 1) / 2 := by
  ring

end ThomasFermiScreeningResponseOfThe
